import Mathlib

/-!
# The London formula for three electrons and the doublet energies of symmetric collinear H₃

Three electrons occupy one orbital on each of three atoms; nuclei are clamped and overlap is neglected. A, B, C are the exchange integrals J₁₂, J₂₃, J₁₃. With Coulomb integral Q, the doublet block is [[Q+xx, yy], [yy, Q−xx]], with energies Q ± √Del2 (London formula).

For H + H₂, the integrals are built from model pair curves: singlet D(z²−2z), triplet kk·D(z²+2z), with z = exp(−a(r−rₑ)) at distance r, well depth D, equilibrium distance rₑ, inverse range a and triplet strength factor kk. In the symmetric collinear chain both bonds have length r; Vs and Vt are one bond's singlet and triplet energies divided by D. The outer pair, at distance 2r, has Morse variable ww·z², where ww = exp(−a·rₑ). E1 is the energy, divided by D, of the doublet whose outer electrons have total spin 1.
-/

open Real

namespace TheLondonFormulaForThreeElectrons

/-- For the doublet block entries xx = A − (B + C)/2 and yy = (√3/2)(C − B), the sum xx² + yy² equals Del2, half the sum of the three squared differences of the exchange integrals. -/
theorem doublet_half_gap_sq_eq_half_sum_sq_exchange_differences (A B C Del2 xx yy : ℝ) (eDel2 : Del2 = ((A - B) ^ 2 + (B - C) ^ 2 + (C - A) ^ 2) / 2)
    (exx : xx = A - (B + C) / 2) (eyy : yy = √3 / 2 * (C - B)) :
    xx ^ 2 + yy ^ 2 = Del2 := by
  subst eyy exx eDel2
  field_simp
  rw [Real.sq_sqrt (by positivity)]
  ring

/-- In the symmetric collinear chain, the energy in units of D of the doublet with outer spin 1, given as (3/2)Vs + (1/2)Vt plus the triplet energy of the outer pair, equals the quartic E1 = ((3 + kk)/2)z² − (3 − kk)z + kk(ww²z⁴ + 2ww·z²). -/
theorem outer_triplet_doublet_energy_as_quartic (z kk ww E1 Vs Vt : ℝ) (hz : 0 < z) (hkk : 0 < kk) (hww : 0 < ww)
    (eE1 : E1 = (3 + kk) / 2 * z ^ 2 - (3 - kk) * z + kk * (ww ^ 2 * z ^ 4 + 2 * ww * z ^ 2))
    (eVs : Vs = z ^ 2 - 2 * z) (eVt : Vt = kk * (z ^ 2 + 2 * z)) :
    3 / 2 * Vs + Vt / 2 + kk * ((ww * z ^ 2) ^ 2 + 2 * (ww * z ^ 2)) = E1 := by
  subst eVt eVs eE1
  ring

/-- In the symmetric collinear chain, the energy in units of D of the doublet with outer spin 0, given as (1/2)Vs + (3/2)Vt plus the singlet energy of the outer pair, equals the quartic ((1 + 3kk)/2 − 2ww)z² + (3kk − 1)z + ww²z⁴. -/
theorem outer_singlet_doublet_energy_as_quartic (z kk ww Vs Vt : ℝ) (hz : 0 < z) (hkk : 0 < kk) (hww : 0 < ww) (eVs : Vs = z ^ 2 - 2 * z)
    (eVt : Vt = kk * (z ^ 2 + 2 * z)) :
    Vs / 2 + 3 / 2 * Vt + ((ww * z ^ 2) ^ 2 - 2 * (ww * z ^ 2)) = ((1 + 3 * kk) / 2 - 2 * ww) * z ^ 2 + (3 * kk - 1) * z + ww ^ 2 * z ^ 4 := by
  subst eVt eVs
  ring

end TheLondonFormulaForThreeElectrons
